import Mathlib

/-!
# Thermal breaking of a Ge–H or Ge–D bond: temperature dependence of the barrier flux and mean energy of the bound oscillator

A Ge–H or Ge–D bond is modelled as a one-dimensional harmonic oscillator of frequency ν, in thermal equilibrium at temperature T. It breaks by classical passage over a barrier, without tunnelling or return. Transition-state theory gives the rate constant k = J/Q, with J the outward flux at the barrier top and Q the bound partition function.

The variables, all positive, are th = k_B·T, en = hν (h is Planck's constant) and the barrier height vb. Energies are measured from the potential minimum. Then h·J = th·exp(−vb/th). The classical phase-space integral gives Q = th/en; the sum over quantum levels gives Q = 1/(2 sinh(en/(2·th))). These expressions are taken as given.

Derivatives are with respect to th, and th²·d/dth equals k_B·T²·d/dT. Applied to ln Q this operation gives the mean energy of the bound oscillator; applied to ln k, the activation energy.
-/

open Real

namespace ThermalBreakingOfAGeH

/-- For h·J = th·exp(−vb/th), th² times the derivative of ln(h·J) with respect to th equals vb + th. The flux thus contributes the barrier height plus k_B·T to the activation energy. -/
theorem flux_contribution_to_activation_energy (th vb : ℝ) (hth : 0 < th) (hvb : 0 < vb) :
    th ^ 2 * deriv (fun th ↦ log (th * exp ((-vb) / th))) th = vb + th := by
  have hder : HasDerivAt (fun th ↦ log (th * exp ((-vb) / th))) _ th :=
    ((hasDerivAt_id' _).fun_mul ((hasDerivAt_const _ (-vb)).fun_div (hasDerivAt_id' _) (by positivity)).exp).log (by positivity)
  rw [hder.deriv]
  field_simp
  ring

/-- For the classical partition function Q = th/en, the mean energy th²·d(ln Q)/dth equals th = k_B·T, whatever the stretch frequency. -/
theorem classical_mean_energy_eq_thermal_energy (th en : ℝ) (hth : 0 < th) (hen : 0 < en) :
    th ^ 2 * deriv (fun th ↦ log (th / en)) th = th := by
  have hder : HasDerivAt (fun th ↦ log (th / en)) _ th :=
    ((hasDerivAt_id' _).div_const en).log (by positivity)
  rw [hder.deriv]
  field_simp

/-- For the quantum partition function Q = 1/(2 sinh(en/(2·th))), the mean energy th²·d(ln Q)/dth equals en/(2 tanh(en/(2·th))), that is, (hν/2)·coth(hν/(2k_B·T)). -/
theorem quantum_mean_energy_eq_half_quantum_mul_coth (th en : ℝ) (hth : 0 < th) (hen : 0 < en) :
    th ^ 2 * deriv (fun th ↦ log (1 / (2 * sinh (en / (2 * th))))) th = en / (2 * tanh (en / (2 * th))) := by
  have hder : HasDerivAt (fun th ↦ log (1 / (2 * sinh (en / (2 * th))))) _ th :=
    ((hasDerivAt_const _ 1).fun_div (((hasDerivAt_const _ en).fun_div ((hasDerivAt_id' _).const_mul 2) (by positivity)).sinh.const_mul 2) (by positivity)).log (by positivity)
  rw [hder.deriv]
  simp only [Real.sinh_eq, Real.cosh_eq, Real.tanh_eq_sinh_div_cosh]
  field_simp
  ring

end ThermalBreakingOfAGeH
